import Mathlib

/-!
# Placzek–Teller coefficients of a linear rotor: algebraic identities

A rigid linear rotor in a ¹Σ state, with equally populated sublevels, scatters light non-resonantly. Its anisotropic polarisability, proportional to t = n⊗n − 𝟙/3 (n is the unit axis vector), connects rotational level J to J′ = J+2, J, J−2: the S, Q and O branches. Their Placzek–Teller coefficients, each 2J′+1 times the squared 3j symbol (J′ 2 J; 0 0 0), enter as hypotheses:

bp = 3(J+1)(J+2)/[2(2J+1)(2J+3)] (S),
bq = J(J+1)/[(2J−1)(2J+3)] (Q),
bm = 3J(J−1)/[2(2J+1)(2J−1)] (O).

The theorems treat J as a positive real number, with nonzero denominators. The squared angular momentum has eigenvalue J(J+1) in units of ħ². The symbol z is cos χ, where χ is the angle between the real unit polarisation vectors e and e′ of the incident and detected light. The spherical average of (e′·t·e)² is (1+2z²)/15 − z²/9.
-/

open Real

namespace PlaczekTellerCoefficientsOfALinear

/-- The closed form of the squared 3j symbol for the S branch, with J replaced by J−2 and multiplied by 2J−3, equals the O coefficient bm. -/
theorem o_coefficient_from_shifted_s_branch_formula (J bm : ℝ) (hJ : 0 < J) (hne : 2 * (2 * J + 1) * (2 * J - 1) ≠ 0)
    (hne1 : 2 * (J - 2) + 5 ≠ 0) (hne2 : 2 * (2 * (J - 2) + 1) * (2 * (J - 2) + 3) ≠ 0)
    (ebm : bm = 3 * J * (J - 1) / (2 * (2 * J + 1) * (2 * J - 1))) :
    (2 * J - 3) * (3 * (J - 2 + 1) * (J - 2 + 2) / (2 * (2 * (J - 2) + 1) * (2 * (J - 2) + 3)) / (2 * (J - 2) + 5)) = bm := by
  subst ebm
  grind

/-- The numerators of the S, Q and O coefficients over the common denominator 2(2J−1)(2J+1)(2J+3) add to 16J³ + 24J² − 4J − 6. -/
theorem sum_of_branch_numerators_expanded (J : ℝ) (hJ : 0 < J) :
    3 * (J + 1) * (J + 2) * (2 * J - 1) + 2 * J * (J + 1) * (2 * J + 1) + 3 * J * (J - 1) * (2 * J + 3) = 16 * J ^ 3 + 24 * J ^ 2 - 4 * J - 6 := by
  ring

/-- The common denominator 2(2J−1)(2J+1)(2J+3) of the three coefficients expands to 16J³ + 24J² − 4J − 6. -/
theorem common_denominator_expanded (J : ℝ) (hJ : 0 < J) :
    2 * (2 * J - 1) * (2 * J + 1) * (2 * J + 3) = 16 * J ^ 3 + 24 * J ^ 2 - 4 * J - 6 := by
  ring

/-- The S, Q and O coefficients add to 1. -/
theorem placzek_teller_coefficients_sum_to_one (J bm bp bq : ℝ) (hJ : 0 < J) (hne : 2 * (2 * J + 1) * (2 * J - 1) ≠ 0)
    (hne1 : (2 * J - 1) * (2 * J + 3) ≠ 0)
    (ebm : bm = 3 * J * (J - 1) / (2 * (2 * J + 1) * (2 * J - 1)))
    (ebp : bp = 3 * (J + 1) * (J + 2) / (2 * (2 * J + 1) * (2 * J + 3)))
    (ebq : bq = J * (J + 1) / ((2 * J - 1) * (2 * J + 3))) :
    bp + bq + bm = 1 := by
  subst ebq ebp ebm
  grind

/-- The squared changes of J(J+1), namely (4J+6)² in the S branch and (4J−2)² in the O branch, weighted by bp and bm, add to 36 + 12J(J+1). -/
theorem second_moment_sum_rule (J bm bp : ℝ) (hJ : 0 < J) (hne : 2 * (2 * J + 1) * (2 * J - 1) ≠ 0)
    (ebm : bm = 3 * J * (J - 1) / (2 * (2 * J + 1) * (2 * J - 1)))
    (ebp : bp = 3 * (J + 1) * (J + 2) / (2 * (2 * J + 1) * (2 * J + 3))) :
    bp * (4 * J + 6) ^ 2 + bm * (4 * J - 2) ^ 2 = 36 + 12 * J * (J + 1) := by
  subst ebp ebm
  grind

/-- The S and O coefficients add to 3(J² + J − 1)/[(2J−1)(2J+3)]. -/
theorem sum_of_s_and_o_coefficients (J bm bp : ℝ) (hJ : 0 < J) (hne : 2 * (2 * J + 1) * (2 * J - 1) ≠ 0)
    (hne1 : (2 * J - 1) * (2 * J + 3) ≠ 0)
    (ebm : bm = 3 * J * (J - 1) / (2 * (2 * J + 1) * (2 * J - 1)))
    (ebp : bp = 3 * (J + 1) * (J + 2) / (2 * (2 * J + 1) * (2 * J + 3))) :
    bp + bm = 3 * (J ^ 2 + J - 1) / ((2 * J - 1) * (2 * J + 3)) := by
  subst ebp ebm
  grind

/-- The polarisation factor (1+2z²)/15 − z²/9 of the anisotropic Raman strength equals (3+z²)/45. -/
theorem anisotropic_polarisation_factor_simplified (z : ℝ) :
    (1 + 2 * z ^ 2) / 15 - z ^ 2 / 9 = (3 + z ^ 2) / 45 := by
  ring

end PlaczekTellerCoefficientsOfALinear
